import Mathlib

/-!
# Dopant at a moving grain boundary: flux ahead and residence time in the boundary

A flat grain boundary of width dl moves at speed v through a crystal containing dilute dopant with lattice diffusivity Dl and segregation factor sg (equilibrium boundary-to-lattice concentration ratio). In the steady continuum picture, x is the distance ahead of the boundary, ci is the lattice concentration at its face, and the crystal far ahead is clean.

In the memoryless random-walk picture, lattice planes have spacing aa. Relative to the boundary, an atom steps forward at rate p = Dl/aa² and backward at rate q = p + v/aa. By detailed balance and equilibrium deposition, a visit to the boundary ends at rate lam = (p + q)·aa/(sg·dl). An atom leaving forward always returns; one leaving backward escapes with probability 1 − p/q. The probability that a departure is the last is ff, and sig is the Laplace variable conjugate to time.
-/

open Real

namespace DopantAtAMovingGrainBoundary

/-- For the profile c = ci·exp(−v·x/Dl) ahead of the boundary, the diffusive flux −Dl·dc/dx equals v·c, the flux that the crystal carries back toward the boundary in the boundary's frame. -/
theorem diffusive_flux_ahead_balances_crystal_transport (x v Dl ci : ℝ) (hx : 0 < x) (hv : 0 < v) (hDl : 0 < Dl) (hci : 0 < ci) :
    (-Dl) * deriv (fun x ↦ ci * exp ((-v) * x / Dl)) x = v * ci * exp ((-v) * x / Dl) := by
  have hder : HasDerivAt (fun x ↦ ci * exp ((-v) * x / Dl)) _ x :=
    (((hasDerivAt_id' _).const_mul (-v)).div_const Dl).exp.const_mul ci
  rw [hder.deriv]
  field_simp

/-- The probability q/(p + q) of leaving the boundary backward, times the probability 1 − p/q of then escaping for good, equals (q − p)/(p + q). -/
theorem final_departure_probability_eq (p q : ℝ) (hp : 0 < p) (hq : 0 < q) :
    q / (p + q) * (1 - p / q) = (q - p) / (p + q) := by
  field_simp

/-- With p = Dl/aa² and q = Dl/aa² + v/aa, the expression (p + q)/(q − p) for the mean number of visits to the boundary equals 1 + 2·Dl/(v·aa). -/
theorem mean_number_of_visits_eq (v Dl aa : ℝ) (hv : 0 < v) (hDl : 0 < Dl) (haa : 0 < aa)
    (hne : Dl / aa ^ 2 + v / aa - Dl / aa ^ 2 ≠ 0) :
    (Dl / aa ^ 2 + (Dl / aa ^ 2 + v / aa)) / (Dl / aa ^ 2 + v / aa - Dl / aa ^ 2) = 1 + 2 * Dl / (v * aa) := by
  field_simp
  ring

/-- With φ = lam/(lam + sig) the Laplace transform of the duration density of one visit, the expression ff·φ/(1 − (1 − ff)·φ) for the transform of the total residence time density equals ff·lam/(sig + ff·lam). This is the form of the transform of an exponential density with rate ff·lam. -/
theorem residence_time_transform_has_exponential_form (sig lam ff : ℝ) (hsig : 0 < sig) (hlam : 0 < lam) (hff : 0 < ff)
    (hne : 1 - (1 - ff) * lam / (lam + sig) ≠ 0) :
    ff * (lam / (lam + sig)) / (1 - (1 - ff) * lam / (lam + sig)) = ff * lam / (sig + ff * lam) := by
  grind

/-- With p = Dl/aa² and q = Dl/aa² + v/aa, the probability (q − p)/(p + q) that a departure is the last, times the departure rate (p + q)·aa/(sg·dl), equals v/(sg·dl). This rate of leaving the boundary for good contains neither the lattice diffusivity nor the plane spacing. -/
theorem escape_rate_independent_of_lattice_diffusivity_and_spacing (v Dl dl sg aa : ℝ) (hv : 0 < v) (hDl : 0 < Dl) (hdl : 0 < dl) (hsg : 0 < sg)
    (haa : 0 < aa) :
    (Dl / aa ^ 2 + v / aa - Dl / aa ^ 2) / (Dl / aa ^ 2 + (Dl / aa ^ 2 + v / aa)) * aa / (sg * dl) * (Dl / aa ^ 2 + (Dl / aa ^ 2 + v / aa)) = v / (sg * dl) := by
  field_simp
  ring

end DopantAtAMovingGrainBoundary
